import Mathlib

/-!
# Hydrogen diffusion in a metal with reversible traps

Hydrogen in a metal occupies lattice sites or traps, each holding at most one atom. The atoms do not otherwise interact, long-range transport runs through lattice sites alone, and the two populations are in local equilibrium. Here nl and nt are the numbers of lattice and trap sites per unit volume, ds is the lattice diffusivity, and ths is the occupied fraction of lattice sites. Ks = exp((g_L − g_t)/(k_B·T)) is the trapping equilibrium constant, with site free energies g_L (lattice) and g_t (trap) at temperature T.

Equal chemical potentials give the trap occupancy Ks·ths/(1 + (Ks − 1)·ths). The lattice concentration is nl·ths, and the total concentration is nl·ths + nt·Ks·ths/(1 + (Ks − 1)·ths). The effective diffusivity is ds/(1 + (nt/nl)·Ks/(1 + (Ks − 1)·ths)²). The theorems take these expressions as given, with all five quantities positive and the denominators nonzero. Derivatives are with respect to ths.
-/

open Real

namespace HydrogenDiffusionInAMetalWith

/-- The derivative of the equilibrium trap occupancy with respect to the lattice occupancy ths is Ks/(1 + (Ks − 1)·ths)². -/
theorem deriv_trap_occupancy_wrt_lattice_occupancy (Ks ths : ℝ) (hKs : 0 < Ks) (hths : 0 < ths) (hne : 1 + (Ks - 1) * ths ≠ 0)
    (hne1 : (1 + (Ks - 1) * ths) ^ 2 ≠ 0) :
    deriv (fun ths ↦ Ks * ths / (1 + (Ks - 1) * ths)) ths = Ks / (1 + (Ks - 1) * ths) ^ 2 := by
  have hder : HasDerivAt (fun ths ↦ Ks * ths / (1 + (Ks - 1) * ths)) _ ths :=
    ((hasDerivAt_id' _).const_mul Ks).fun_div (((hasDerivAt_id' _).const_mul (Ks - 1)).const_add 1) hne
  rw [hder.deriv]
  ring

/-- The effective diffusivity times the derivative of the total hydrogen concentration with respect to the lattice occupancy ths equals ds·nl, the lattice diffusivity times the lattice site density. This product is independent of the trap density nt and the trapping constant Ks. -/
theorem effective_diffusivity_mul_deriv_total_concentration (Ks nl nt ds ths : ℝ) (hKs : 0 < Ks) (hnl : 0 < nl) (hnt : 0 < nt) (hds : 0 < ds)
    (hths : 0 < ths) (hne : 1 + nt / nl * Ks / (1 + (Ks - 1) * ths) ^ 2 ≠ 0)
    (hne1 : (1 + (Ks - 1) * ths) ^ 2 ≠ 0) (hne2 : 1 + (Ks - 1) * ths ≠ 0) :
    ds / (1 + nt / nl * Ks / (1 + (Ks - 1) * ths) ^ 2) * deriv (fun ths ↦ nl * ths + nt * Ks * ths / (1 + (Ks - 1) * ths)) ths = ds * nl := by
  have hder : HasDerivAt (fun ths ↦ nl * ths + nt * Ks * ths / (1 + (Ks - 1) * ths)) _ ths :=
    ((hasDerivAt_id' _).const_mul nl).fun_add (((hasDerivAt_id' _).const_mul (nt * Ks)).fun_div (((hasDerivAt_id' _).const_mul (Ks - 1)).const_add 1) hne2)
  rw [hder.deriv]
  field_simp
  ring

end HydrogenDiffusionInAMetalWith
